import Mathlib

/-!
# Drifting electron swarm: transport terms and the ratio of longitudinal to transverse diffusion

Electrons drift along z through a cold gas in a uniform electric field. The transport identities use a Gaussian density profile n = exp(−(z − Wd·t)²), with z the position in units of the pulse width and t the time. The drift speed Wd, electron mass ms, mean energy per electron en and thermal energy kT (Boltzmann's constant times electron temperature) are positive constants.

The fractional energy loss per collision is modelled as δ = p + d·exp(−a/x). Here x is the mean electron energy, p = 2m/M the elastic loss (m electron mass, M molecular mass), d the inelastic loss amplitude and a the inelastic energy scale.

The ratio of longitudinal to transverse diffusion, R = (1 + rl)/(2 + 2g + rl), is taken from momentum-transfer theory. The slopes are rl = d(ln δ)/d(ln x) and g = d(ln σ)/d(ln x), with σ the momentum-transfer cross section.
-/

open Real

namespace DriftingElectronSwarmTransportTermsAnd

/-- For the drifting Gaussian pulse at positive z and t, the time derivative of the momentum density ms·n·Wd plus the z-derivative of the momentum flux ms·n·Wd² + n·kT equals the pressure gradient kT·∂n/∂z. -/
theorem gaussian_pulse_momentum_transport_eq_pressure_gradient (z t kT ms Wd : ℝ) (hz : 0 < z) (ht : 0 < t) (hkT : 0 < kT) (hms : 0 < ms) (hWd : 0 < Wd) :
    deriv (fun t ↦ ms * exp (-(z - Wd * t) ^ 2) * Wd) t + deriv (fun z ↦ ms * exp (-(z - Wd * t) ^ 2) * Wd ^ 2 + exp (-(z - Wd * t) ^ 2) * kT) z = kT * deriv (fun z ↦ exp (-(z - Wd * t) ^ 2)) z := by
  have hder1 : HasDerivAt (fun t ↦ ms * exp (-(z - Wd * t) ^ 2) * Wd) _ t :=
    (((((hasDerivAt_id' _).const_mul Wd).const_sub z).fun_pow 2).fun_neg.exp.const_mul ms).mul_const Wd
  have hder2 : HasDerivAt (fun z ↦ ms * exp (-(z - Wd * t) ^ 2) * Wd ^ 2 + exp (-(z - Wd * t) ^ 2) * kT) _ z :=
    (((((hasDerivAt_id' _).sub_const (Wd * t)).fun_pow 2).fun_neg.exp.const_mul ms).mul_const (Wd ^ 2)).fun_add ((((hasDerivAt_id' _).sub_const (Wd * t)).fun_pow 2).fun_neg.exp.mul_const kT)
  have hder3 : HasDerivAt (fun z ↦ exp (-(z - Wd * t) ^ 2)) _ z :=
    (((hasDerivAt_id' _).sub_const (Wd * t)).fun_pow 2).fun_neg.exp
  rw [hder1.deriv, hder2.deriv, hder3.deriv]
  ring

/-- For the drifting Gaussian pulse at positive z and t, the time derivative of the energy density n·en plus the z-derivative of the energy flux (en + kT)·n·Wd equals kT·Wd·∂n/∂z, the drift speed times the pressure gradient. -/
theorem gaussian_pulse_energy_transport_eq_drift_times_pressure_gradient (z t kT Wd en : ℝ) (hz : 0 < z) (ht : 0 < t) (hkT : 0 < kT) (hWd : 0 < Wd) (hen : 0 < en) :
    deriv (fun t ↦ exp (-(z - Wd * t) ^ 2) * en) t + deriv (fun z ↦ (en + kT) * exp (-(z - Wd * t) ^ 2) * Wd) z = kT * Wd * deriv (fun z ↦ exp (-(z - Wd * t) ^ 2)) z := by
  have hder1 : HasDerivAt (fun t ↦ exp (-(z - Wd * t) ^ 2) * en) _ t :=
    ((((hasDerivAt_id' _).const_mul Wd).const_sub z).fun_pow 2).fun_neg.exp.mul_const en
  have hder2 : HasDerivAt (fun z ↦ (en + kT) * exp (-(z - Wd * t) ^ 2) * Wd) _ z :=
    ((((hasDerivAt_id' _).sub_const (Wd * t)).fun_pow 2).fun_neg.exp.const_mul (en + kT)).mul_const Wd
  have hder3 : HasDerivAt (fun z ↦ exp (-(z - Wd * t) ^ 2)) _ z :=
    (((hasDerivAt_id' _).sub_const (Wd * t)).fun_pow 2).fun_neg.exp
  rw [hder1.deriv, hder2.deriv, hder3.deriv]
  ring

/-- For positive x, a, d and p, the logarithmic slope of the fractional energy loss δ = p + d·exp(−a/x) with respect to the mean energy x is (a/x)·(1 − p/δ). -/
theorem log_slope_of_fractional_energy_loss (x a d p : ℝ) (hx : 0 < x) (ha : 0 < a) (hd : 0 < d) (hp : 0 < p) :
    x * deriv (fun x ↦ log (p + d * exp ((-a) / x))) x = a / x * (1 - p / (p + d * exp ((-a) / x))) := by
  have hder : HasDerivAt (fun x ↦ log (p + d * exp ((-a) / x))) _ x :=
    ((((hasDerivAt_const _ (-a)).fun_div (hasDerivAt_id' _) (by positivity)).exp.const_mul d).const_add p).log (by positivity)
  rw [hder.deriv]
  field_simp
  ring

/-- At fixed positive loss slope rl, the derivative of R = (1 + rl)/(2 + 2g + rl) with respect to the cross-section slope g, taken at g = 0, is −2(1 + rl)/(2 + rl)². -/
theorem diffusion_ratio_deriv_wrt_cross_section_slope_at_zero (rl : ℝ) (hrl : 0 < rl) (hne : 2 + 2 * 0 + rl ≠ 0) :
    deriv (fun g ↦ (1 + rl) / (2 + 2 * g + rl)) 0 = (-2) * (1 + rl) / (2 + rl) ^ 2 := by
  have hder : HasDerivAt (fun g ↦ (1 + rl) / (2 + 2 * g + rl)) _ 0 :=
    (hasDerivAt_const _ (1 + rl)).fun_div ((((hasDerivAt_id' _).const_mul 2).const_add 2).add_const rl) (by positivity)
  rw [hder.deriv]
  ring

end DriftingElectronSwarmTransportTermsAnd
